import Mathlib

/-!
# Bound charge and band-edge slope in a polarisation-graded AlGaN layer

A Ga-polar layer of thickness L is graded linearly from GaN at its base to AlGaN at its surface. The height above the base is z. The upward component of the zero-field polarisation is P0 at the base and falls linearly with z, by s in total across the layer. The conduction-band edge is linear in composition, and the permittivity ep is uniform. There are no dopants, charged traps or holes.

For the band-edge slope, the layer is taken to be empty of electrons except for a sheet at the base, and the field just below this sheet is zero. Divided by the elementary charge, the rise of the band edge from base to surface is phi in total, and dEs is the rise that composition alone would cause.
-/

open Real

namespace BoundChargeAndBandEdgeSlope

/-- The bound charge density, minus the derivative of the polarisation P0 − s·z/L with respect to z, equals s/L. -/
theorem bound_charge_density_of_linear_polarisation (z L s P0 : ℝ) (hz : 0 < z) (hL : 0 < L) (hs : 0 < s) (hP0 : 0 < P0) :
    -deriv (fun z ↦ P0 - s * z / L) z = s / L := by
  have hder : HasDerivAt (fun z ↦ P0 - s * z / L) _ z :=
    (((hasDerivAt_id' _).const_mul s).div_const L).const_sub P0
  rw [hder.deriv]
  ring

/-- If the electron sheet at the base has a charge per area of magnitude s/2 + ep·dEs/L − ep·phi/L, then the composition slope dEs/L minus this magnitude over ep equals s/(2·ep) · (2·ep·phi/(s·L) − 1). This difference is the slope of the conduction-band edge just above the base, divided by the elementary charge. -/
theorem band_edge_slope_above_base_of_empty_layer (L s ep phi dEs : ℝ) (hL : 0 < L) (hs : 0 < s) (hep : 0 < ep) (hphi : 0 < phi)
    (hdEs : 0 < dEs) :
    dEs / L - (s / 2 + ep * dEs / L - ep * phi / L) / ep = s / (2 * ep) * (2 * ep * phi / (s * L) - 1) := by
  field_simp
  ring

end BoundChargeAndBandEdgeSlope
